import Mathlib

/-!
# Quasi-static capacitance of a gate oxide with uniformly distributed traps

A planar gate oxide of uniform permittivity ep lies on a semiconductor. It contains N traps per unit volume and unit energy, uniform in depth and energy. The gate signal is small and so slow that all traps stay in equilibrium with the semiconductor; none exchanges charge with the gate. The energy window of the traps is so wide that its lower edge stays filled and its upper edge empty.

Capacitances are per unit area unless stated otherwise. K is the capacitance seen from a plane in the oxide towards the semiconductor, d the thickness of a slab added on top of this plane, and g = q²N the trap capacitance per unit volume, with q the elementary charge. cs is the differential capacitance of the semiconductor including any interface traps, and ls = √(ep/(q²N)) is the length over which the potential change varies in the oxide.
-/

open Real

namespace QuasiStaticCapacitanceOfAGate

/-- A slab of thickness d adds its dielectric capacitance ep/d in series with K and its trap capacitance g·d in parallel to both. The derivative of the total capacitance with respect to d, at d = 0, is g − K²/ep. -/
theorem deriv_capacitance_at_zero_slab_thickness (ep K g : ℝ) (hep : 0 < ep) (hK : 0 < K) (hg : 0 < g) (hne : 1 / K + 0 / ep ≠ 0) :
    deriv (fun d ↦ g * d + 1 / (1 / K + d / ep)) 0 = g - K ^ 2 / ep := by
  have hder : HasDerivAt (fun d ↦ g * d + 1 / (1 / K + d / ep)) _ 0 :=
    ((hasDerivAt_id' _).const_mul g).fun_add ((hasDerivAt_const _ 1).fun_div (((hasDerivAt_id' _).div_const ep).const_add (1 / K)) (by positivity))
  rw [hder.deriv]
  field_simp
  ring

/-- At depth zero in the oxide, the closed formula for the capacitance gives the semiconductor capacitance cs. -/
theorem capacitance_at_semiconductor_interface (ep ls cs : ℝ) (hep : 0 < ep) (hls : 0 < ls) (hcs : 0 < cs)
    (hne : ep / ls + cs * tanh (0 / ls) ≠ 0) :
    ep / ls * (cs + ep / ls * tanh (0 / ls)) / (ep / ls + cs * tanh (0 / ls)) = cs := by
  simp only [Real.sinh_eq, Real.cosh_eq, Real.tanh_eq_sinh_div_cosh]
  field_simp
  ring

end QuasiStaticCapacitanceOfAGate
